import Mathlib

/-!
# Defect charge transition levels under band-edge shifts

A crystal defect exchanges electrons with a reservoir at the Fermi level. Its charge states qa ≠ qb and the total nuclear charge nz of its cell count elementary charges. Da and Db are the defect-cell energies minus those of the bulk cell and the added atoms (removed atoms count negatively). Ev and Ec are the valence-band maximum (VBM) and conduction-band minimum (CBM), and xF is the Fermi level measured from the VBM. The formation energies are Fa = Da + qa·(Ev + xF) and, likewise, Fb. The transition level lies lev = (Da − Db)/(qb − qa) − Ev above the VBM and dist below the CBM. The constant cs is added to each electron's potential energy. A corrected theory on the same energy scale can shift Ev by dv, Ec by dc, the level's absolute energy by da and Da by de.
-/

open Real

namespace DefectChargeTransitionLevelsUnderBand

/-- When the Fermi level is at height lev above the VBM, the two charge states have equal formation energies. -/
theorem formation_energies_equal_at_transition_level (qa qb Da Db Ev lev : ℝ) (hne : qb - qa ≠ 0) (elev : lev = (Da - Db) / (qb - qa) - Ev) :
    Da + qa * (Ev + lev) = Db + qb * (Ev + lev) := by
  subst elev
  field_simp
  ring

/-- The derivative of the formation energy with respect to the Fermi level xF is the defect charge qa. -/
theorem deriv_formation_energy_eq_charge (qa Da Ev xF : ℝ) :
    deriv (fun xF ↦ Da + qa * (Ev + xF)) xF = qa := by
  have hder : HasDerivAt (fun xF ↦ Da + qa * (Ev + xF)) _ xF :=
    (((hasDerivAt_id' _).const_add Ev).const_mul qa).const_add Da
  rw [hder.deriv]
  ring

/-- The formation energies of the two charge states differ by the charge difference qa − qb times the height of the Fermi level above the transition level. -/
theorem formation_energy_difference_eq_charge_difference_mul (qa qb Da Db Ev xF Fa Fb lev : ℝ) (hne : qb - qa ≠ 0) (eFa : Fa = Da + qa * (Ev + xF))
    (eFb : Fb = Db + qb * (Ev + xF)) (elev : lev = (Da - Db) / (qb - qa) - Ev) :
    Fa - Fb = (qa - qb) * (xF - lev) := by
  subst elev eFb eFa
  field_simp
  ring

/-- The electrons' energy change cs·(nz − qa) and the nuclei's energy change −cs·nz add up to −qa·cs. -/
theorem potential_shift_of_charged_cell_energy (qa cs nz : ℝ) :
    cs * (nz - qa) - cs * nz = (-qa) * cs := by
  ring

/-- The height of the transition level above the VBM stays the same when the constant cs is added to the potential energy of every electron. -/
theorem transition_level_invariant_under_potential_shift (qa qb Da Db Ev cs lev : ℝ) (hne : qb - qa ≠ 0) (elev : lev = (Da - Db) / (qb - qa) - Ev) :
    (Da - qa * cs - (Db - qb * cs)) / (qb - qa) - (Ev + cs) = lev := by
  subst elev
  field_simp
  ring

/-- The formation energy at a given Fermi level above the VBM stays the same when the constant cs is added to the potential energy of every electron. -/
theorem formation_energy_invariant_under_potential_shift (qa Da Ev xF cs Fa : ℝ) (eFa : Fa = Da + qa * (Ev + xF)) :
    Da - qa * cs + qa * (Ev + cs + xF) = Fa := by
  subst eFa
  ring

/-- If the VBM shifts by dv while Da and Db stay fixed, the height of the transition level above the VBM changes by −dv. -/
theorem transition_level_shift_of_vbm_shift (qa qb Da Db Ev dv lev : ℝ) (hne : qb - qa ≠ 0) (elev : lev = (Da - Db) / (qb - qa) - Ev) :
    (Da - Db) / (qb - qa) - (Ev + dv) = lev - dv := by
  subst elev
  ring

/-- If the absolute energy of the transition level shifts by da and the VBM by dv, the height of the level above the VBM changes by da − dv. -/
theorem transition_level_shift_of_level_and_vbm_shift (qa qb Da Db Ev dv da lev : ℝ) (hne : qb - qa ≠ 0)
    (elev : lev = (Da - Db) / (qb - qa) - Ev) :
    (Da + (qb - qa) * da - Db) / (qb - qa) - (Ev + dv) = lev + da - dv := by
  subst elev
  field_simp
  ring

/-- If the band edges shift by dv and dc while Da and Db stay fixed, the distance from the transition level up to the CBM changes by dc. -/
theorem cbm_distance_shift_eq_cbm_shift (qa qb Da Db Ev Ec dv dc lev dist : ℝ) (hne : qb - qa ≠ 0)
    (elev : lev = (Da - Db) / (qb - qa) - Ev) (edist : dist = Ec - (Ev + lev)) :
    Ec + dc - (Ev + dv + ((Da - Db) / (qb - qa) - (Ev + dv))) = dist + dc := by
  subst edist elev
  ring

/-- If Da shifts by de and the VBM by dv, the formation energy at the same Fermi level height above the respective VBM changes by de + qa·dv. -/
theorem formation_energy_change_at_equal_fermi_height (qa Da Ev xF dv de Fa : ℝ) (eFa : Fa = Da + qa * (Ev + xF)) :
    Da + de + qa * (Ev + dv + xF) - Fa = de + qa * dv := by
  subst eFa
  ring

/-- If the VBM shifts by dv while Da and the absolute energy of the Fermi level stay fixed, the formation energy does not change. -/
theorem formation_energy_unchanged_at_fixed_absolute_fermi_level (qa Da Ev xF dv Fa : ℝ) (eFa : Fa = Da + qa * (Ev + xF)) :
    Da + qa * (Ev + dv + (xF - dv)) = Fa := by
  subst eFa
  ring

end DefectChargeTransitionLevelsUnderBand
